import Mathlib

/-!
# Speed of a trimethylaluminium saturation front in a narrow gap

Trimethylaluminium (TMA) in an inert carrier gas flows between two parallel reactive plates at constant mean velocity U, with constant axial dispersion coefficient Dx. The walls take up a fixed number of molecules per area, instantly and irreversibly, so a steady front separates saturated from bare wall. Cb is the number density of TMA in the gas far behind the front, and Sb is the wall capacity per gas volume (molecules per wall area times wall area per gas volume). The coordinate y is measured from the front, with y < 0 behind it; prof is the TMA density at y, and w is the gas velocity minus the front speed. vf is the front speed from the correct flux balance. vwrong is the speed from a faulty balance that adds the convective flux far behind the front to the dispersive flux at the front, and so counts the supply twice.
-/

open Real

namespace SpeedOfATrimethylaluminiumSaturationFront

/-- The exponential density profile of TMA is zero at the front, y = 0. -/
theorem density_vanishes_at_front (w Dx Cb : ℝ) (hw : 0 < w) (hDx : 0 < Dx) (hCb : 0 < Cb) :
    Cb * (1 - exp (w * 0 / Dx)) = 0 := by
  norm_num

/-- For the exponential density profile, the convective and dispersive fluxes relative to the front add up to w · Cb, whatever the position y. -/
theorem total_flux_uniform_in_profile (y w Dx Cb prof : ℝ) (hw : 0 < w) (hDx : 0 < Dx) (hCb : 0 < Cb)
    (eprof : prof = Cb * (1 - exp (w * y / Dx))) :
    w * prof - Dx * deriv (fun y ↦ Cb * (1 - exp (w * y / Dx))) y = w * Cb := by
  subst eprof
  have hder : HasDerivAt (fun y ↦ Cb * (1 - exp (w * y / Dx))) _ y :=
    ((((hasDerivAt_id' _).const_mul w).div_const Dx).exp.const_sub 1).const_mul Cb
  rw [hder.deriv]
  field_simp
  ring

/-- At the front speed vf = U · Cb / (Cb + Sb), the TMA flux relative to the front equals the rate at which newly covered wall takes up TMA. -/
theorem front_speed_balances_flux_and_uptake (U Cb Sb vf : ℝ) (hU : 0 < U) (hCb : 0 < Cb) (hSb : 0 < Sb)
    (evf : vf = U * Cb / (Cb + Sb)) :
    (U - vf) * Cb = vf * Sb := by
  subst evf
  field_simp
  ring

/-- The speed vwrong = 2 · U · Cb / (2 · Cb + Sb) makes the wall uptake rate equal to twice the TMA flux relative to the front. -/
theorem wrong_speed_balances_doubled_flux (U Cb Sb vwrong : ℝ) (hU : 0 < U) (hCb : 0 < Cb) (hSb : 0 < Sb)
    (evwrong : vwrong = 2 * U * Cb / (2 * Cb + Sb)) :
    2 * (U - vwrong) * Cb = vwrong * Sb := by
  subst evwrong
  field_simp
  ring

/-- With the speed vwrong, the rate at which TMA is stored in the gas and on the wall exceeds the supply rate U · Cb by U · Cb · Sb / (2 · Cb + Sb). -/
theorem storage_excess_at_wrong_speed (U Cb Sb vwrong : ℝ) (hU : 0 < U) (hCb : 0 < Cb) (hSb : 0 < Sb)
    (evwrong : vwrong = 2 * U * Cb / (2 * Cb + Sb)) :
    (Cb + Sb) * vwrong - U * Cb = U * Cb * Sb / (2 * Cb + Sb) := by
  subst evwrong
  field_simp
  ring

/-- The relative error of vwrong with respect to the front speed vf is Sb / (2 · Cb + Sb). -/
theorem relative_error_of_wrong_speed (U Cb Sb vf vwrong : ℝ) (hU : 0 < U) (hCb : 0 < Cb) (hSb : 0 < Sb)
    (evf : vf = U * Cb / (Cb + Sb)) (evwrong : vwrong = 2 * U * Cb / (2 * Cb + Sb)) :
    vwrong / vf - 1 = Sb / (2 * Cb + Sb) := by
  subst evwrong evf
  field_simp
  ring

end SpeedOfATrimethylaluminiumSaturationFront
